import Mathlib

/-!
# Mean acid lifetime in a film on a reactive substrate

Acid diffuses with constant diffusivity D in a resist film of thickness L. The top surface reflects it, and the substrate consumes it at a rate per unit area of s times the local concentration, where s is the surface velocity. There is no other loss. Acid starting at height z above the substrate has the mean lifetime Tz = L/s + (L·z − z²/2)/D. For acid spread uniformly over the film, the mean lifetime is L/s + L²/(3·D).

The number b = s·L/D compares surface loss with diffusion. The smallest positive root x of x·tan x = b gives the slowest decay time constant, L²/(D·x²). The function f = x·cos x − sin x + x²·sin x/2 serves to compare this time constant with the mean lifetime from the top surface.
-/

open Real

namespace MeanAcidLifetimeInAFilm

/-- The derivative of the mean lifetime with respect to the starting height is zero at the reflecting top surface. -/
theorem lifetime_slope_zero_at_top (L D s : ℝ) (hL : 0 < L) (hD : 0 < D) (hs : 0 < s) :
    deriv (fun z ↦ L / s + (L * z - z ^ 2 / 2) / D) L = 0 := by
  have hder : HasDerivAt (fun z ↦ L / s + (L * z - z ^ 2 / 2) / D) _ L :=
    ((((hasDerivAt_id' _).const_mul L).fun_sub (((hasDerivAt_id' _).fun_pow 2).div_const 2)).div_const D).const_add (L / s)
  rw [hder.deriv]
  ring

/-- At the substrate, the diffusivity times the slope of the mean lifetime equals the surface velocity times the mean lifetime there. -/
theorem lifetime_satisfies_substrate_condition (L D s : ℝ) (hL : 0 < L) (hD : 0 < D) (hs : 0 < s) :
    D * deriv (fun z ↦ L / s + (L * z - z ^ 2 / 2) / D) 0 = s * (L / s + (L * 0 - 0 ^ 2 / 2) / D) := by
  have hder : HasDerivAt (fun z ↦ L / s + (L * z - z ^ 2 / 2) / D) _ 0 :=
    ((((hasDerivAt_id' _).const_mul L).fun_sub (((hasDerivAt_id' _).fun_pow 2).div_const 2)).div_const D).const_add (L / s)
  rw [hder.deriv]
  field_simp
  ring

/-- For acid that starts at the top surface, the mean lifetime expression becomes L/s + L²/(2·D). -/
theorem lifetime_from_top_surface (L D s : ℝ) (hL : 0 < L) (hD : 0 < D) (hs : 0 < s) :
    L / s + (L * L - L ^ 2 / 2) / D = L / s + L ^ 2 / (2 * D) := by
  ring

/-- In units of L²/D, the mean lifetime from the top surface minus the slowest decay time constant equals f/(x²·sin x). -/
theorem top_lifetime_minus_slowest_time_constant (x f : ℝ) (hx : 0 < x) (hne : x * sin x ≠ 0) (hne1 : x ^ 2 * sin x ≠ 0)
    (ef : f = x * cos x - sin x + x ^ 2 * sin x / 2) :
    cos x / (x * sin x) + 1 / 2 - 1 / x ^ 2 = f / (x ^ 2 * sin x) := by
  subst ef
  grind

/-- The derivative of the comparison function f with respect to x is x²·cos x/2. -/
theorem deriv_comparison_function (x : ℝ) (hx : 0 < x) :
    deriv (fun x ↦ x * cos x - sin x + x ^ 2 * sin x / 2) x = x ^ 2 * cos x / 2 := by
  have hder : HasDerivAt (fun x ↦ x * cos x - sin x + x ^ 2 * sin x / 2) _ x :=
    (((hasDerivAt_id' _).fun_mul (hasDerivAt_id' _).cos).fun_sub (hasDerivAt_id' _).sin).fun_add ((((hasDerivAt_id' _).fun_pow 2).fun_mul (hasDerivAt_id' _).sin).div_const 2)
  rw [hder.deriv]
  ring

/-- The mean lifetime of acid starting at the top surface exceeds that of acid starting at height z by (L − z)²/(2·D). -/
theorem top_lifetime_minus_lifetime_from_height (z L D s Tz : ℝ) (hz : 0 < z) (hL : 0 < L) (hD : 0 < D) (hs : 0 < s)
    (eTz : Tz = L / s + (L * z - z ^ 2 / 2) / D) :
    L / s + (L * L - L ^ 2 / 2) / D - Tz = (L - z) ^ 2 / (2 * D) := by
  subst eTz
  ring

/-- The excess L²/(6·D) of the mean lifetime from the top surface over that of uniformly spread acid, divided by the latter, equals b/(6 + 2·b) with b = s·L/D. -/
theorem relative_excess_of_top_lifetime (L D s : ℝ) (hL : 0 < L) (hD : 0 < D) (hs : 0 < s) :
    L ^ 2 / (6 * D) / (L / s + L ^ 2 / (3 * D)) = s * L / D / (6 + 2 * s * L / D) := by
  field_simp
  ring

/-- The derivative of the relative excess b/(6 + 2·b) with respect to b is 6/(6 + 2·b)². -/
theorem deriv_relative_excess (b : ℝ) (hb : 0 < b) :
    deriv (fun b ↦ b / (6 + 2 * b)) b = 6 / (6 + 2 * b) ^ 2 := by
  have hder : HasDerivAt (fun b ↦ b / (6 + 2 * b)) _ b :=
    (hasDerivAt_id' _).fun_div (((hasDerivAt_id' _).const_mul 2).const_add 6) (by positivity)
  rw [hder.deriv]
  ring

end MeanAcidLifetimeInAFilm
